import Mathlib

/-!
# Survival of an error-corrected memory word with hard faults and instant scrubbing

A memory word of n bits, check bits included, has a single-error-correcting code and fails when two bits are wrong. Faults strike bits independently as Poisson processes with constant rates. Hard faults are permanent and have the rate lh per bit. Soft faults, with rate s per bit, are cleared at once (scrub period tending to zero). A clean word acquires a hard fault at the rate n·lh. A word with one hard fault fails at the rate kap, which in the model is (n − 1)(lh + s).

At age t, p0 is the probability that the word is clean, and p1 that it is alive with one hard fault. Their closed forms are taken as hypotheses. The ratio rr = p1/(p0 + p1) is the share of survivors with a hard fault. The numbers lh, t, n, kap are positive reals, with kap ≠ n·lh.
-/

open Real

namespace SurvivalOfAnErrorCorrectedMemory

/-- With p0 = exp(−n·lh·t), the probability p1 = n·lh·(exp(−n·lh·t) − exp(−kap·t))/(kap − n·lh) of being alive with one hard fault satisfies the rate equation dp1/dt = n·lh·p0 − kap·p1. -/
theorem one_hard_fault_probability_satisfies_rate_equation (lh t n kap p0 p1 : ℝ) (hlh : 0 < lh) (ht : 0 < t) (hn : 0 < n) (hkap : 0 < kap)
    (hne : kap - n * lh ≠ 0) (ep0 : p0 = exp ((-n) * lh * t))
    (ep1 : p1 = n * lh * (exp ((-n) * lh * t) - exp ((-kap) * t)) / (kap - n * lh)) :
    deriv (fun t ↦ n * lh * (exp ((-n) * lh * t) - exp ((-kap) * t)) / (kap - n * lh)) t = n * lh * p0 - kap * p1 := by
  subst ep1 ep0
  have hder : HasDerivAt (fun t ↦ n * lh * (exp ((-n) * lh * t) - exp ((-kap) * t)) / (kap - n * lh)) _ t :=
    ((((hasDerivAt_id' _).const_mul ((-n) * lh)).exp.fun_sub ((hasDerivAt_id' _).const_mul (-kap)).exp).const_mul (n * lh)).div_const (kap - n * lh)
  rw [hder.deriv]
  field_simp
  ring

/-- For the same closed forms of p0 and p1, with p0 + p1 ≠ 0, the share rr = p1/(p0 + p1) of surviving words that have a hard fault satisfies d(rr)/dt = (1 − rr)(n·lh − kap·rr). -/
theorem hard_fault_share_of_survivors_satisfies_riccati_equation (lh t n kap p0 p1 rr : ℝ) (hlh : 0 < lh) (ht : 0 < t) (hn : 0 < n) (hkap : 0 < kap)
    (hne : kap - n * lh ≠ 0) (hne1 : p0 + p1 ≠ 0)
    (hne2 : exp ((-n) * lh * t) + n * lh * (exp ((-n) * lh * t) - exp ((-kap) * t)) / (kap - n * lh) ≠ 0)
    (ep0 : p0 = exp ((-n) * lh * t))
    (ep1 : p1 = n * lh * (exp ((-n) * lh * t) - exp ((-kap) * t)) / (kap - n * lh))
    (err : rr = p1 / (p0 + p1)) :
    deriv (fun t ↦ n * lh * (exp ((-n) * lh * t) - exp ((-kap) * t)) / (kap - n * lh) / (exp ((-n) * lh * t) + n * lh * (exp ((-n) * lh * t) - exp ((-kap) * t)) / (kap - n * lh))) t = (1 - rr) * (n * lh - kap * rr) := by
  subst err ep1 ep0
  have hder : HasDerivAt (fun t ↦ n * lh * (exp ((-n) * lh * t) - exp ((-kap) * t)) / (kap - n * lh) / (exp ((-n) * lh * t) + n * lh * (exp ((-n) * lh * t) - exp ((-kap) * t)) / (kap - n * lh))) _ t :=
    (((((hasDerivAt_id' _).const_mul ((-n) * lh)).exp.fun_sub ((hasDerivAt_id' _).const_mul (-kap)).exp).const_mul (n * lh)).div_const (kap - n * lh)).fun_div (((hasDerivAt_id' _).const_mul ((-n) * lh)).exp.fun_add (((((hasDerivAt_id' _).const_mul ((-n) * lh)).exp.fun_sub ((hasDerivAt_id' _).const_mul (-kap)).exp).const_mul (n * lh)).div_const (kap - n * lh))) hne2
  rw [hder.deriv]
  grind

end SurvivalOfAnErrorCorrectedMemory
